import Mathlib

/-!
# Size consistency of the exchange-correlation energy: Coulomb bounds and the SPL interpolation

Two fragments A and B hold na and nb electrons, confined to balls of radius aa with centres a distance Rr > 2·aa apart. Interfragment electron distances therefore lie between Rr−2·aa and Rr+2·aa (atomic units).

The Seidl–Perdew–Levy (SPL) interpolation models the adiabatic-connection integrand of the exchange-correlation energy as W∞ + z/√(1+2χλ), with z = W₀−W∞ and χ = −W₀′/z. Its ingredients are the exchange energy W₀, the initial slope W₀′ and the strong-coupling limit W∞. The variable lam is the coupling strength λ; zz = z, sl = −W₀′ and wi = −W∞ are positive. The fragments' values of z are za and zb, and their values of χ are xa and xb. The ingredients are assumed additive at infinite separation, so the pair's χ is the weighted mean (za·xa+zb·xb)/(za+zb).
-/

open Real

namespace SizeConsistencyOfTheExchangeCorrelation

/-- The inverse of the smallest distance between the two balls, Rr − 2·aa, exceeds the inverse of the distance between their centres by 2·aa/(Rr·(Rr − 2·aa)). -/
theorem inverse_closest_distance_minus_inverse_centre_distance (aa Rr : ℝ) (haa : 0 < aa) (hRr : 0 < Rr) (hne : Rr - 2 * aa ≠ 0)
    (hne1 : Rr * (Rr - 2 * aa) ≠ 0) :
    1 / (Rr - 2 * aa) - 1 / Rr = 2 * aa / (Rr * (Rr - 2 * aa)) := by
  field_simp
  ring

/-- The Coulomb repulsion of na·nb electron pairs at the largest distance, Rr + 2·aa, minus that at the smallest distance, Rr − 2·aa, equals −4·aa·na·nb/(Rr² − 4·aa²). -/
theorem difference_of_interfragment_coulomb_bounds (na nb aa Rr : ℝ) (hna : 0 < na) (hnb : 0 < nb) (haa : 0 < aa) (hRr : 0 < Rr)
    (hne : Rr - 2 * aa ≠ 0) (hne1 : Rr ^ 2 - 4 * aa ^ 2 ≠ 0) :
    na * nb * (1 / (Rr + 2 * aa) - 1 / (Rr - 2 * aa)) = (-4) * aa * na * nb / (Rr ^ 2 - 4 * aa ^ 2) := by
  grind

/-- The derivative of the SPL interpolation with respect to the coupling strength, taken at zero coupling, is −sl, that is W₀′. -/
theorem spl_interpolation_initial_slope (zz sl wi : ℝ) (hzz : 0 < zz) (hsl : 0 < sl) (hwi : 0 < wi)
    (hne : √(1 + 2 * (sl / zz) * 0) ≠ 0) :
    deriv (fun lam ↦ (-wi) + zz / √(1 + 2 * (sl / zz) * lam)) 0 = -sl := by
  have hder : HasDerivAt (fun lam ↦ (-wi) + zz / √(1 + 2 * (sl / zz) * lam)) _ 0 :=
    ((hasDerivAt_const _ zz).fun_div ((((hasDerivAt_id' _).const_mul (2 * (sl / zz))).const_add 1).sqrt (by positivity)) (by positivity)).const_add (-wi)
  rw [hder.deriv]
  grind

/-- The squared deviations of the fragments' χ values from their weighted mean, multiplied by za and zb respectively, sum to za·zb/(za + zb) times the squared mismatch (xa − xb)². -/
theorem weighted_squared_deviations_of_chi_from_pair_mean (za zb xa xb : ℝ) (hza : 0 < za) (hzb : 0 < zb) (hxa : 0 < xa) (hxb : 0 < xb) :
    za * (xa - (za * xa + zb * xb) / (za + zb)) ^ 2 + zb * (xb - (za * xa + zb * xb) / (za + zb)) ^ 2 = za * zb / (za + zb) * (xa - xb) ^ 2 := by
  field_simp
  ring

end SizeConsistencyOfTheExchangeCorrelation
